import Mathlib

/-!
# Mean rinse time and decay rates of a chamber with a release channel

A well-mixed chamber of volume Vq empties by diffusion alone through a uniform channel of volume vq into a bath at zero concentration. Solute initially fills both at equal concentration. The channel's diffusive resistance rq is its length divided by diffusion coefficient times cross-section. The mean rinse time is the solute's mean escape time. The channel volume is either lumped at the midpoint or spread along the length; for the spread case, x is the ratio of chamber to channel volume.

In the general two-site model, well-mixed volumes V1 and V2 are joined by resistance R1, and R2 joins V2 to the bath. The amounts n obey dn/dt = −Kn; Ss and Ds are the trace and determinant of K. For uniform filling, gs is the initial loss rate of the remaining fraction.
-/

open Real

namespace MeanRinseTimeAndDecayRates

/-- With the channel volume lumped between two equal resistances rq/2, the two-site formula for the mean rinse time equals rq·vq·[η + 1/(2(1 + η))], where η = Vq/vq. -/
theorem midpoint_lump_mean_rinse_time_in_volume_ratio (Vq vq rq : ℝ) (hVq : 0 < Vq) (hvq : 0 < vq) (hrq : 0 < rq) :
    (rq / 2 * Vq ^ 2 + rq / 2 * (Vq + vq) ^ 2) / (Vq + vq) = rq * vq * (Vq / vq + 1 / (2 * (1 + Vq / vq))) := by
  field_simp
  ring

/-- For the channel with spread volume, the mean rinse time in units of rq·vq is x + 1/(3(1 + x)). Its derivative with respect to the volume ratio x is 1 − 1/(3(1 + x)²). -/
theorem deriv_spread_channel_mean_rinse_time (x : ℝ) (hx : 0 < x) :
    deriv (fun x ↦ x + 1 / (3 * (1 + x))) x = 1 - 1 / (3 * (1 + x) ^ 2) := by
  have hder : HasDerivAt (fun x ↦ x + 1 / (3 * (1 + x))) _ x :=
    (hasDerivAt_id' _).fun_add ((hasDerivAt_const _ 1).fun_div (((hasDerivAt_id' _).const_add 1).const_mul 3) (by positivity))
  rw [hder.deriv]
  field_simp
  ring

/-- The characteristic polynomial λ² − Ss·λ + Ds of the two-site rate matrix, evaluated at the initial loss rate λ = gs, equals −Ds·R1·V1²/(R2·(V1 + V2)²). -/
theorem char_poly_at_initial_loss_rate (V1 V2 R1 R2 Ds Ss gs : ℝ) (hV1 : 0 < V1) (hV2 : 0 < V2) (hR1 : 0 < R1) (hR2 : 0 < R2)
    (eDs : Ds = 1 / (R1 * R2 * V1 * V2))
    (eSs : Ss = 1 / (R1 * V1) + 1 / (R1 * V2) + 1 / (R2 * V2))
    (egs : gs = 1 / (R2 * (V1 + V2))) :
    gs ^ 2 - Ss * gs + Ds = (-Ds) * R1 * V1 ^ 2 / (R2 * (V1 + V2) ^ 2) := by
  subst egs eSs eDs
  field_simp
  ring

end MeanRinseTimeAndDecayRates
